import Mathlib

/-!
# Lorentzian profile of a superlattice line broadened by antiphase boundaries in an L1₂ alloy

An L1₂ crystal A₃B of cubic edge a has independent conservative antiphase boundaries on {100}, with probability γ per cell along each cube axis. Consider a superlattice powder line with h, k of equal parity and l of the other, and h₀² = h² + k² + l². Two cells a distance L apart along the normal to the reflecting planes have the sign correlation exp(−kap·L), where kap = 2γ(|h| + |k|)/(a·h₀) to first order in γ. The profile variable is s = 2 sin θ/λ − h₀/a, with θ half the scattering angle and λ the wavelength. For kinematic scattering and negligible size broadening, the profile P(s) is the integral of 2·exp(−kap·L)·cos(2πsL) over L from 0 to ∞. The theorems give two steps in evaluating it, for positive kap and s.
-/

open Real

namespace LorentzianProfileOfASuperlatticeLine

/-- For L > 0, the derivative with respect to L of 2·exp(−kap·L)·(2πs·sin(2πsL) − kap·cos(2πsL))/(kap² + 4π²s²) is the integrand of the line profile, 2·exp(−kap·L)·cos(2πsL). -/
theorem profile_integrand_antiderivative (L s kap : ℝ) (hL : 0 < L) (hs : 0 < s) (hkap : 0 < kap) :
    deriv (fun L ↦ 2 * exp ((-kap) * L) * (2 * π * s * sin (2 * π * s * L) - kap * cos (2 * π * s * L)) / (kap ^ 2 + 4 * π ^ 2 * s ^ 2)) L = 2 * exp ((-kap) * L) * cos (2 * π * s * L) := by
  have hder : HasDerivAt (fun L ↦ 2 * exp ((-kap) * L) * (2 * π * s * sin (2 * π * s * L) - kap * cos (2 * π * s * L)) / (kap ^ 2 + 4 * π ^ 2 * s ^ 2)) _ L :=
    ((((hasDerivAt_id' _).const_mul (-kap)).exp.const_mul 2).fun_mul ((((hasDerivAt_id' _).const_mul (2 * π * s)).sin.const_mul (2 * π * s)).fun_sub (((hasDerivAt_id' _).const_mul (2 * π * s)).cos.const_mul kap))).div_const (kap ^ 2 + 4 * π ^ 2 * s ^ 2)
  rw [hder.deriv]
  field_simp
  ring

/-- The negative of this antiderivative at L = 0, the lower-limit term of the profile integral, equals the Lorentzian 2·kap/(kap² + 4π²s²). -/
theorem neg_antiderivative_at_zero_eq_lorentzian (s kap : ℝ) (hs : 0 < s) (hkap : 0 < kap) :
    -(2 * exp ((-kap) * 0) * (2 * π * s * sin (2 * π * s * 0) - kap * cos (2 * π * s * 0)) / (kap ^ 2 + 4 * π ^ 2 * s ^ 2)) = 2 * kap / (kap ^ 2 + 4 * π ^ 2 * s ^ 2) := by
  simp
  ring

end LorentzianProfileOfASuperlatticeLine
